import Mathlib

/-!
# Phonon resistivity of a metal: Bose factors from momentum balance and force noise

Free, degenerate electrons in a metal drift rigidly and scatter from longitudinal Debye phonons, which stay in thermal equilibrium with the lattice at rest. Scattering is normal (no reciprocal lattice vector) and is treated to second order in the coupling. The resistivity can be found from the momentum the electrons lose in collisions or from the zero-frequency noise of the force the phonons exert on them. The theorems are algebra and calculus steps from these two calculations.

z is the phonon energy ħω divided by the thermal energy, and nB = 1/(exp z − 1) is the mean phonon number of a mode. q is the phonon wave number, w its angular frequency ω, kT the thermal energy (Boltzmann constant times temperature), hb the reduced Planck constant ħ, and mel the electron mass.
-/

open Real

namespace PhononResistivityOfAMetalBose

/-- The product nB (nB + 1) for a phonon mode equals the thermal kernel 1/((exp z − 1)(1 − exp(−z))) of the resistivity integral. -/
theorem bose_product_eq_resistivity_kernel (z nB : ℝ) (hz : 0 < z) (hne : exp z - 1 ≠ 0) (hne1 : (exp z - 1) * (1 - exp (-z)) ≠ 0)
    (enB : nB = 1 / (exp z - 1)) :
    nB * (nB + 1) = 1 / ((exp z - 1) * (1 - exp (-z))) := by
  subst enB
  simp only [Real.exp_add, Real.exp_sub, Real.exp_neg]
  field_simp
  ring

/-- The phonon emission factor nB + 1 and the absorption factor nB, each multiplied by the matching thermal factor of the electron density noise, add up to 2 nB (nB + 1). -/
theorem emission_add_absorption_eq_two_bose_product (z nB : ℝ) (hz : 0 < z) (hne : exp z - 1 ≠ 0) (hne1 : 1 - exp (-z) ≠ 0)
    (enB : nB = 1 / (exp z - 1)) :
    (nB + 1) / (exp z - 1) + nB / (1 - exp (-z)) = 2 * nB * (nB + 1) := by
  subst enB
  simp only [Real.exp_add, Real.exp_sub, Real.exp_neg]
  field_simp
  ring

/-- The negative derivative of the Bose function 1/(exp z − 1) with respect to z equals nB (nB + 1). -/
theorem neg_deriv_bose_eq_bose_product (z nB : ℝ) (hz : 0 < z) (hne : exp z - 1 ≠ 0) (enB : nB = 1 / (exp z - 1)) :
    -deriv (fun z ↦ 1 / (exp z - 1)) z = nB * (nB + 1) := by
  subst enB
  have hder : HasDerivAt (fun z ↦ 1 / (exp z - 1)) _ z :=
    (hasDerivAt_const _ 1).fun_div ((hasDerivAt_id' _).exp.sub_const 1) hne
  rw [hder.deriv]
  field_simp
  ring

/-- The momentum-balance and force-noise expressions for the contribution of one phonon mode to the resistivity are equal. Both are written without their shared factors: the squared coupling, the squared wave-vector component along the current, and the electron density and charge. -/
theorem momentum_balance_term_eq_force_noise_term (z q kT hb mel w nB : ℝ) (hz : 0 < z) (hq : 0 < q) (hkT : 0 < kT) (hhb : 0 < hb)
    (hmel : 0 < mel) (hw : 0 < w) (hne : exp z - 1 ≠ 0) (enB : nB = 1 / (exp z - 1)) :
    2 * π * hb / kT * nB * mel ^ 2 * w * (nB + 1) / (2 * π ^ 2 * hb ^ 3 * q) = 1 / (2 * kT) * 4 * hb * mel ^ 2 * w / (2 * π * hb ^ 3 * q) * nB * (nB + 1) := by
  subst enB
  field_simp
  ring

end PhononResistivityOfAMetalBose
